import Mathlib

/-!
# Diffusing excitons that fuse on a line

Excitons diffuse independently on an infinite line from random initial positions, and whenever two meet, they fuse at once into one. There is no other gain or loss. D is the diffusion coefficient of a single exciton, whose mean-square displacement in the time t is 2Dt. The probability that an interval of length x holds no exciton obeys a diffusion equation in x with diffusivity 2D and equals 1 at x = 0. One minus this probability is therefore zero at x = 0, and it is built from Gaussians centred at x = y, each with a mirror image centred at x = −y subtracted. At late times the number of excitons per unit length follows the limit law 1/√(2πDt).
-/

open Real

namespace DiffusingExcitonsThatFuseOnA

/-- The Gaussian exp(−(x − y)²/(8Dt)) minus its mirror image exp(−(x + y)²/(8Dt)) has the slope y/(2Dt) · exp(−y²/(8Dt)) with respect to x at x = 0. -/
theorem slope_at_zero_of_gaussian_minus_mirror_image (y t D : ℝ) (hy : 0 < y) (ht : 0 < t) (hD : 0 < D) :
    deriv (fun x ↦ exp ((-(x - y) ^ 2) / (8 * D * t)) - exp ((-(x + y) ^ 2) / (8 * D * t))) 0 = y / (2 * D * t) * exp ((-y ^ 2) / (8 * D * t)) := by
  have hder : HasDerivAt (fun x ↦ exp ((-(x - y) ^ 2) / (8 * D * t)) - exp ((-(x + y) ^ 2) / (8 * D * t))) _ 0 :=
    ((((hasDerivAt_id' _).sub_const y).fun_pow 2).fun_neg.div_const (8 * D * t)).exp.fun_sub ((((hasDerivAt_id' _).add_const y).fun_pow 2).fun_neg.div_const (8 * D * t)).exp
  rw [hder.deriv]
  ring

/-- The limit law n = 1/√(2πDt) for the exciton density satisfies the third-order rate equation dn/dt = −πDn³. -/
theorem late_fusion_density_obeys_cubic_rate_law (t D : ℝ) (ht : 0 < t) (hD : 0 < D) :
    deriv (fun t ↦ 1 / √(2 * π * D * t)) t = (-π) * D * (1 / √(2 * π * D * t)) ^ 3 := by
  have hder : HasDerivAt (fun t ↦ 1 / √(2 * π * D * t)) _ t :=
    (hasDerivAt_const _ 1).fun_div (((hasDerivAt_id' _).const_mul (2 * π * D)).sqrt (by positivity)) (by positivity)
  rw [hder.deriv]
  ring

end DiffusingExcitonsThatFuseOnA
